import Mathlib

/-!
# Channel density of stripe, square and hexagonal MOSFET cells

A planar SiC MOSFET has a periodic array of sharp-cornered wells, with a source and a gate along every well edge. Its channel density is the total length of well edge divided by the chip area. The wells are stripes, rectangles, squares, or regular hexagons on a triangular lattice; squares and hexagons are called closed cells. The symbol s is the distance between opposite edges of a well (for a rectangle, its width), L is the length of a rectangular well, a is the perpendicular distance between facing edges of neighbouring wells, and p = s + a is the pitch. The symbol d is the distance by which every well edge is moved outward at fixed p. Stripes have the channel density 2/(s + a), square wells 4s/(s + a)².
-/

open Real

namespace ChannelDensityOfStripeSquareAnd

/-- For rectangular wells whose gap on all four sides equals their width s, the channel density is 1/s, whatever the length L. -/
theorem rectangular_channel_density_eq_inv_width_of_gap_eq_width (s L : ℝ) (hs : 0 < s) (hL : 0 < L) :
    2 * (s + L) / ((s + s) * (L + s)) = 1 / s := by
  field_simp
  ring

/-- The perimeter 2√3 s of a hexagonal well, divided by the cell area √3 (s + a)²/2, equals the channel density of square wells with the same s and a. -/
theorem hexagonal_channel_density_eq_square (s a : ℝ) (hs : 0 < s) (ha : 0 < a) :
    2 * √3 * s / (√3 * (s + a) ^ 2 / 2) = 4 * s / (s + a) ^ 2 := by
  field_simp
  ring

/-- For stripes, the derivative of the covered chip fraction (s + 2d)/p with respect to the edge shift d, at d = 0, is 2/p. -/
theorem deriv_stripe_well_fraction_edge_shift (s p : ℝ) (hs : 0 < s) (hp : 0 < p) :
    deriv (fun d ↦ (s + 2 * d) / p) 0 = 2 / p := by
  have hder : HasDerivAt (fun d ↦ (s + 2 * d) / p) _ 0 :=
    (((hasDerivAt_id' _).const_mul 2).const_add s).div_const p
  rw [hder.deriv]
  ring

/-- For square or hexagonal wells, the derivative of the covered chip fraction (s + 2d)²/p² with respect to the edge shift d, at d = 0, is 4s/p². -/
theorem deriv_closed_cell_well_fraction_edge_shift (s p : ℝ) (hs : 0 < s) (hp : 0 < p) :
    deriv (fun d ↦ (s + 2 * d) ^ 2 / p ^ 2) 0 = 4 * s / p ^ 2 := by
  have hder : HasDerivAt (fun d ↦ (s + 2 * d) ^ 2 / p ^ 2) _ 0 :=
    ((((hasDerivAt_id' _).const_mul 2).const_add s).fun_pow 2).div_const (p ^ 2)
  rw [hder.deriv]
  ring

/-- The ratio of the closed-cell channel density to the stripe channel density at the same s and a, minus one, is (s − a)/(s + a). -/
theorem closed_cell_relative_gain_over_stripe (s a : ℝ) (hs : 0 < s) (ha : 0 < a) :
    4 * s / (s + a) ^ 2 / (2 / (s + a)) - 1 = (s - a) / (s + a) := by
  field_simp
  ring

/-- The ratio 2s/(s + a) of closed-cell to stripe channel density differs from two by 2a/(s + a). -/
theorem two_sub_closed_cell_to_stripe_ratio (s a : ℝ) (hs : 0 < s) (ha : 0 < a) :
    2 - 2 * s / (s + a) = 2 * a / (s + a) := by
  field_simp
  ring

/-- The derivative of the closed-cell channel density with respect to the well width s, at fixed gap a, is 4(a − s)/(s + a)³. -/
theorem deriv_closed_cell_channel_density_well_width (s a : ℝ) (hs : 0 < s) (ha : 0 < a) :
    deriv (fun s ↦ 4 * s / (s + a) ^ 2) s = 4 * (a - s) / (s + a) ^ 3 := by
  have hder : HasDerivAt (fun s ↦ 4 * s / (s + a) ^ 2) _ s :=
    ((hasDerivAt_id' _).const_mul 4).fun_div (((hasDerivAt_id' _).add_const a).fun_pow 2) (by positivity)
  rw [hder.deriv]
  field_simp
  ring

end ChannelDensityOfStripeSquareAnd
